import Mathlib

/-!
# Acid generation and acid binding by an amine in a photoresist

A photoresist film contains a photoacid generator (PAG) and an added amine. On exposure, the PAG density P falls with dose E as dP/dE = −C·P, and each decomposed molecule gives one acid molecule. An amine molecule binds at most one acid molecule, and binding is at equilibrium in an ideal mixture.

In the first theorem, t is the dose, k the exposure rate constant C and p the initial PAG number density. The total acid generated is p·(1 − exp(−k·t)), and the derivative is taken with respect to the dose t.

In the second theorem, t is the number density of free acid, w the dissociation constant of the protonated amine expressed as a number density, and p the number density of amine retained in the film, protonated or not. The density of protonated amine is p·t/(t + w). All these quantities are positive.
-/

open Real

namespace AcidGenerationAndAcidBindingBy

/-- The derivative of the generated acid p·(1 − exp(−k·t)) with respect to the dose t equals the rate constant k times the remaining PAG density, which is p minus the generated acid. -/
theorem acid_generation_rate_proportional_to_remaining_pag (k t p : ℝ) (hk : 0 < k) (ht : 0 < t) (hp : 0 < p) :
    deriv (fun t ↦ p * (1 - exp ((-k) * t))) t = k * (p - p * (1 - exp ((-k) * t))) := by
  have hder : HasDerivAt (fun t ↦ p * (1 - exp ((-k) * t))) _ t :=
    (((hasDerivAt_id' _).const_mul (-k)).exp.const_sub 1).const_mul p
  rw [hder.deriv]
  ring

/-- The protonated amine density n = p·t/(t + w) satisfies the law of mass action: the free acid density t times the unprotonated amine density p − n, divided by n, equals the dissociation constant w. -/
theorem protonated_amine_density_satisfies_mass_action (t w p : ℝ) (ht : 0 < t) (hw : 0 < w) (hp : 0 < p) :
    t * (p - p * t / (t + w)) / (p * t / (t + w)) = w := by
  field_simp
  ring

end AcidGenerationAndAcidBindingBy
